import Mathlib

/-!
# Square-law transistors and the transfer curve of a CMOS inverter

A CMOS inverter without static load current joins an n-channel and a p-channel transistor at its output. In saturation each follows the square law with channel-length modulation, Id = (k/2)(v − T)²(1 + a·w). Here Id is the drain current, v the gate-source voltage, w the drain-source voltage, T the threshold voltage, k the current factor and a the modulation parameter; for the p-channel device, voltages and threshold are counted as positive magnitudes. The overdrives of the n- and p-channel devices at the switching threshold, where output equals input, are pn and pp.

For a matched pair (equal k, a and T) with supply voltage V_DD, u and vv are the input and output voltages minus V_DD/2, V0 = V_DD/2 − T, and G = a/(1 + a·V_DD/2).
-/

open Real

namespace SquareLawTransistorsAndTheTransfer

/-- The derivative of the saturation current with respect to the gate-source voltage is twice the current divided by the overdrive v − T. -/
theorem transconductance_from_drain_current (v w T k a Id : ℝ) (hv : 0 < v) (hw : 0 < w) (hT : 0 < T) (hk : 0 < k) (ha : 0 < a)
    (hne : v - T ≠ 0) (eId : Id = k / 2 * (v - T) ^ 2 * (1 + a * w)) :
    deriv (fun v ↦ k / 2 * (v - T) ^ 2 * (1 + a * w)) v = 2 * Id / (v - T) := by
  subst eId
  have hder : HasDerivAt (fun v ↦ k / 2 * (v - T) ^ 2 * (1 + a * w)) _ v :=
    ((((hasDerivAt_id' _).sub_const T).fun_pow 2).const_mul (k / 2)).mul_const (1 + a * w)
  rw [hder.deriv]
  field_simp
  ring

/-- The derivative of the saturation current with respect to the drain-source voltage w is a·Id/(1 + a·w). -/
theorem output_conductance_from_drain_current (v w T k a Id : ℝ) (hv : 0 < v) (hw : 0 < w) (hT : 0 < T) (hk : 0 < k) (ha : 0 < a)
    (eId : Id = k / 2 * (v - T) ^ 2 * (1 + a * w)) :
    deriv (fun w ↦ k / 2 * (v - T) ^ 2 * (1 + a * w)) w = a * Id / (1 + a * w) := by
  subst eId
  have hder : HasDerivAt (fun w ↦ k / 2 * (v - T) ^ 2 * (1 + a * w)) _ w :=
    (((hasDerivAt_id' _).const_mul a).const_add 1).const_mul (k / 2 * (v - T) ^ 2)
  rw [hder.deriv]
  field_simp

/-- The sum of the reciprocal overdrives equals four divided by the sum of the overdrives, plus their squared difference divided by the product of both overdrives and their sum. -/
theorem sum_of_reciprocal_overdrives (pn pp : ℝ) (hpn : 0 < pn) (hpp : 0 < pp) :
    1 / pn + 1 / pp = 4 / (pn + pp) + (pn - pp) ^ 2 / (pn * pp * (pn + pp)) := by
  field_simp
  ring

/-- For an input above half the supply voltage, the output given by vv = −(2·V0/G)·u/(V0² + u²) satisfies the balance of the two square-law currents of a matched pair, written without their common factor. -/
theorem matched_transfer_curve_satisfies_current_balance (u V0 G vv : ℝ) (hu : 0 < u) (hV0 : 0 < V0) (hG : 0 < G)
    (evv : vv = (-(2 * V0 / G)) * u / (V0 ^ 2 + u ^ 2)) :
    (V0 + u) ^ 2 * (1 + G * vv) = (V0 - u) ^ 2 * (1 - G * vv) := by
  subst evv
  field_simp
  ring

end SquareLawTransistorsAndTheTransfer
